import Mathlib

/-!
# Self-compensation by zinc vacancies in Al-doped ZnTe

Al donors in ZnTe are compensated by zinc vacancies that take up electrons. The crystal is in equilibrium with a zinc reservoir, and the vacancies do not interact. A zinc site is either occupied, with statistical weight 1, or a vacancy holding z extra electrons, with weight g·exp(−(G − z·u)/t). Here t is the Boltzmann constant times the temperature, g the electronic degeneracy of the vacancy, u the Fermi level measured from the valence-band edge, and G the formation energy of the charged vacancy at u = 0.

For the charge balance, the vacancies are dilute and doubly charged, with density K·n² at electron density n, and holes are neglected. Neutrality then reads n + 2K·n² = N, where N is the density of ionized donors. The symbol d is N divided by the density scale 1/(2K).
-/

open Real

namespace SelfCompensationByZincVacanciesIn

/-- The derivative of the logarithm of the site's partition function with respect to the Fermi level, multiplied by t, equals z times the probability that the site is vacant. This is the mean number of extra electrons at the site. -/
theorem fermi_level_derivative_of_log_site_sum_eq_mean_electrons (z t g G u : ℝ) (hz : 0 < z) (ht : 0 < t) (hg : 0 < g) (hG : 0 < G) (hu : 0 < u) :
    t * deriv (fun u ↦ log (1 + g * exp ((-(G - z * u)) / t))) u = z * g * exp ((-(G - z * u)) / t) / (1 + g * exp ((-(G - z * u)) / t)) := by
  have hder : HasDerivAt (fun u ↦ log (1 + g * exp ((-(G - z * u)) / t))) _ u :=
    ((((((hasDerivAt_id' _).const_mul z).const_sub G).fun_neg.div_const t).exp.const_mul g).const_add 1).log (by positivity)
  rw [hder.deriv]
  field_simp

/-- For doubly charged vacancies, the electron density 2d/(1 + √(1 + 4d)), in units of 1/(2K), satisfies the charge-neutrality equation. -/
theorem electron_density_solves_neutrality_for_double_acceptor (d : ℝ) (hd : 0 < d) :
    2 * d / (1 + √(1 + 4 * d)) + (2 * d / (1 + √(1 + 4 * d))) ^ 2 = d := by
  grind

end SelfCompensationByZincVacanciesIn
